import Mathlib

/-!
# Error propagation for an attenuated phase-shift film

A uniform absorbing film of refractive index n + ik, with n > 1, is meant to shift the phase of light by π relative to air. Incidence is normal and interface reflections are neglected. The readings are the film thickness z, the full phase shift p relative to air in radians, and the intensity transmission t relative to a clear opening. Their standard errors sz, sp and st are independent and are propagated to first order.

The thickness to be added to reach phase π is z(π/p − 1). The readings give the ratio k/(n − 1) = −log t/(2p), with log the natural logarithm. G is the value of this ratio required by the design, and gf = −2pG/log t − 1 is the fractional change that takes the ratio from its inferred value to G.
-/

open Real

namespace ErrorPropagationForAnAttenuatedPhase

/-- The first-order variance of the missing thickness z(π/p − 1), from independent errors in thickness and phase, is (π/p − 1)²sz² + (πz/p²)²sp². -/
theorem missing_thickness_variance (z p sp sz : ℝ) (hz : 0 < z) (hp : 0 < p) (hsp : 0 < sp) (hsz : 0 < sz) :
    (deriv (fun p ↦ z * (π / p - 1)) p) ^ 2 * sp ^ 2 + (deriv (fun z ↦ z * (π / p - 1)) z) ^ 2 * sz ^ 2 = (π / p - 1) ^ 2 * sz ^ 2 + (π * z / p ^ 2) ^ 2 * sp ^ 2 := by
  have hder1 : HasDerivAt (fun p ↦ z * (π / p - 1)) _ p :=
    (((hasDerivAt_const _ π).fun_div (hasDerivAt_id' _) (by positivity)).sub_const 1).const_mul z
  have hder2 : HasDerivAt (fun z ↦ z * (π / p - 1)) _ z :=
    (hasDerivAt_id' _).mul_const (π / p - 1)
  rw [hder1.deriv, hder2.deriv]
  ring

/-- For a fixed required ratio G, the first-order variance of the fractional change gf, from independent errors in phase and transmission, is (1 + gf)² times the sum of (sp/p)² and (st/(t log t))². -/
theorem fractional_ratio_change_variance (p sp st G t gf : ℝ) (hp : 0 < p) (hsp : 0 < sp) (hst : 0 < st) (hG : 0 < G) (ht : 0 < t)
    (hne : log t ≠ 0) (hne1 : t * log t ≠ 0) (egf : gf = (-2) * p * G / log t - 1) :
    (deriv (fun p ↦ (-2) * p * G / log t - 1) p) ^ 2 * sp ^ 2 + (deriv (fun t ↦ (-2) * p * G / log t - 1) t) ^ 2 * st ^ 2 = (1 + gf) ^ 2 * ((sp / p) ^ 2 + (st / (t * log t)) ^ 2) := by
  subst egf
  have hder1 : HasDerivAt (fun p ↦ (-2) * p * G / log t - 1) _ p :=
    ((((hasDerivAt_id' _).const_mul (-2)).mul_const G).div_const (log t)).sub_const 1
  have hder2 : HasDerivAt (fun t ↦ (-2) * p * G / log t - 1) _ t :=
    ((hasDerivAt_const _ ((-2) * p * G)).fun_div ((hasDerivAt_id' _).log (by positivity)) hne).sub_const 1
  rw [hder1.deriv, hder2.deriv]
  field_simp
  ring

end ErrorPropagationForAnAttenuatedPhase
